import Mathlib

/-!
# Field-enhanced Shockley–Read–Hall recombination through a trap

Carriers in a semiconductor are captured and emitted by a trap in an electric field. The electron and hole densities are n and ph; n1 and ph1 are their values with the Fermi level at the trap. The lifetimes without tunnelling are tn and tp. Tunnelling is taken to multiply both capture and emission by 1 + Gn for electrons and 1 + Gp for holes. The trap occupancy fo is the one at which the net capture rates of electrons and holes are equal.

For a uniform field F and tunnelling mass m, x is the energy (q²ħ²F²/(2m))^(1/3) divided by kT, with q the elementary charge. The squared Airy function Ai²(y) describes a carrier at depth y below the band edge, in units of that energy. Its transform ∫ exp(x·y) Ai²(y) dy over all real y is taken as exp(x³/12)/(2√(πx)).
-/

open Real

namespace FieldEnhancedShockleyReadHallRecombination

/-- At the trap occupancy fo, the net electron capture rate per volume equals the Shockley–Read–Hall rate with the lifetimes divided by 1 + Gn and 1 + Gp. -/
theorem net_electron_capture_rate_eq_srh_rate (n ph n1 ph1 tn tp Gn Gp fo : ℝ) (hn : 0 < n) (hph : 0 < ph) (hn1 : 0 < n1)
    (hph1 : 0 < ph1) (htn : 0 < tn) (htp : 0 < tp) (hGn : 0 < Gn) (hGp : 0 < Gp)
    (efo : fo = (n * (1 + Gn) / tn + ph1 * (1 + Gp) / tp) / ((n + n1) * (1 + Gn) / tn + (ph + ph1) * (1 + Gp) / tp)) :
    (1 + Gn) / tn * (n * (1 - fo) - n1 * fo) = (n * ph - n1 * ph1) / (tp / (1 + Gp) * (n + n1) + tn / (1 + Gn) * (ph + ph1)) := by
  subst efo
  field_simp
  ring

/-- At the same occupancy, the net hole capture rate per volume equals the same Shockley–Read–Hall rate. -/
theorem net_hole_capture_rate_eq_srh_rate (n ph n1 ph1 tn tp Gn Gp fo : ℝ) (hn : 0 < n) (hph : 0 < ph) (hn1 : 0 < n1)
    (hph1 : 0 < ph1) (htn : 0 < tn) (htp : 0 < tp) (hGn : 0 < Gn) (hGp : 0 < Gp)
    (efo : fo = (n * (1 + Gn) / tn + ph1 * (1 + Gp) / tp) / ((n + n1) * (1 + Gn) / tn + (ph + ph1) * (1 + Gp) / tp)) :
    (1 + Gp) / tp * (ph * fo - ph1 * (1 - fo)) = (n * ph - n1 * ph1) / (tp / (1 + Gp) * (n + n1) + tn / (1 + Gn) * (ph + ph1)) := by
  subst efo
  field_simp
  ring

/-- For positive x, the logarithm of the transform expression exp(x³/12)/(2√(πx)) has the derivative x²/4 − 1/(2x) with respect to x. -/
theorem deriv_log_airy_sq_transform (x : ℝ) (hx : 0 < x) :
    deriv (fun x ↦ log (exp (x ^ 3 / 12) / (2 * √(π * x)))) x = x ^ 2 / 4 - 1 / (2 * x) := by
  have hder : HasDerivAt (fun x ↦ log (exp (x ^ 3 / 12) / (2 * √(π * x)))) _ x :=
    ((((hasDerivAt_id' _).fun_pow 3).div_const 12).exp.fun_div ((((hasDerivAt_id' _).const_mul π).sqrt (by positivity)).const_mul 2) (by positivity)).log (by positivity)
  rw [hder.deriv]
  field_simp
  rw [Real.sq_sqrt (by positivity)]
  ring

end FieldEnhancedShockleyReadHallRecombination
